import Mathlib

/-!
# Elastic relaxation and equilibrium period of a half-covered stripe adlayer

An adsorbate covers half of a linear, isotropic, infinitely deep substrate (Young's modulus Ey, Poisson's ratio nu, plane strain) in parallel stripes. Covered and bare stripes differ in surface stress by t. Each boundary costs energy g per length before relaxation; its stress step is smeared by a Lorentzian of full width a at half maximum.

The surface-stress gradient is a tangential force per area. A wave of it, f cos qx, with surface displacement u cos qx, has energy per area k·u²/4 − f·u/2, where k = Ey·q/(2(1 − nu²)) is the substrate's stiffness per area.

Summing the relaxed waves and adding the boundary energy gives, for period D ≫ πa, the energy per area (2/D)[g − C ln(D/(πa))], with C = (1 − nu²)t²/(π·Ey). Its minimum lies at D* = πa·exp(1 + g/C). The wave energy and D* are taken as given.
-/

open Real

namespace ElasticRelaxationAndEquilibriumPeriodOf

/-- For positive force amplitude f and stiffness k, the energy per area of one wave, k·u²/4 − f·u/2, equals −f²/(4k) at the displacement amplitude u = f/k. -/
theorem wave_energy_at_relaxed_amplitude (f k : ℝ) (hf : 0 < f) (hk : 0 < k) :
    k * (f / k) ^ 2 / 4 - f * (f / k) / 2 = (-f ^ 2) / (4 * k) := by
  field_simp
  ring

/-- At fixed g, a, Ey and nu, the leading-order equilibrium period D* = πa·exp(1 + g/C) depends on the surface-stress difference t according to t·d(ln D*)/dt = −2g/C, where C = (1 − nu²)t²/(π·Ey). -/
theorem log_derivative_of_period_wrt_stress_difference (nu Ey t a g : ℝ) (hnu : 0 < nu) (hEy : 0 < Ey) (ht : 0 < t) (ha : 0 < a) (hg : 0 < g)
    (hne : (1 - nu ^ 2) * t ^ 2 ≠ 0) :
    t * deriv (fun t ↦ log (π * a * exp (1 + g * π * Ey / ((1 - nu ^ 2) * t ^ 2)))) t = (-2) * g * π * Ey / ((1 - nu ^ 2) * t ^ 2) := by
  have hder : HasDerivAt (fun t ↦ log (π * a * exp (1 + g * π * Ey / ((1 - nu ^ 2) * t ^ 2)))) _ t :=
    ((((hasDerivAt_const _ (g * π * Ey)).fun_div (((hasDerivAt_id' _).fun_pow 2).const_mul (1 - nu ^ 2)) hne).const_add 1).exp.const_mul (π * a)).log (by positivity)
  rw [hder.deriv]
  field_simp
  ring

end ElasticRelaxationAndEquilibriumPeriodOf
